import Mathlib

/-!
# Thermal distortion of an edge-cooled plate with heat loss through its faces

A long, free, linearly elastic plate in plane stress has half-width ws, thickness ds, thermal conductivity ks, expansion coefficient als and Poisson's ratio ns. In the steady state it absorbs uniform power qs per unit area, its edges stay at ambient temperature, and each face loses heat with transfer coefficient hs. Put B² = 2·hs·ws²/(ks·ds) and θ* = qs·ws²/(ks·ds). The temperature rise is scaled by θ*, the displacement across the width by als·θ*·ws.

In the two first-order theorems, x is the distance from the centre line; in the others, it is that distance divided by ws. The heat balance gives the scaled temperature f(x) = (1 − cosh(Bx)/cosh(B))/B², with width average f̄ = (1 − tanh(B)/B)/B². The scaled displacement is U(x) = (1+ns)·(x − sinh(Bx)/(B·cosh(B)))/B² − ns·x·f̄. All variables are taken positive.
-/

open Real

namespace ThermalDistortionOfAnEdgeCooled

/-- The scaled cubic displacement term to first order in the face loss, (1+ns)·(−1/6 + B²/12)·(x/ws)³, equals in physical units the insulated-face term −(1+ns)·als·qs·x³/(6·ks·ds) multiplied by 1 − hs·ws²/(ks·ds). -/
theorem first_order_cubic_displacement_in_physical_units (x ws ks ds qs hs als ns : ℝ) (hx : 0 < x) (hws : 0 < ws) (hks : 0 < ks) (hds : 0 < ds)
    (hqs : 0 < qs) (hhs : 0 < hs) (hals : 0 < als) (hns : 0 < ns) :
    als * (qs * ws ^ 2 / (ks * ds)) * ws * (1 + ns) * ((-1) / 6 + 2 * hs * ws ^ 2 / (ks * ds) / 12) * (x / ws) ^ 3 = (-(1 + ns)) * als * qs * (1 - hs * ws ^ 2 / (ks * ds)) * x ^ 3 / (6 * ks * ds) := by
  field_simp
  ring

/-- The scaled fifth-power displacement term to first order in the face loss, −(1+ns)·B²·(x/ws)⁵/120, equals −(1+ns)·als·qs·hs·x⁵/(60·ks²·ds²) in physical units. -/
theorem first_order_quintic_displacement_in_physical_units (x ws ks ds qs hs als ns : ℝ) (hx : 0 < x) (hws : 0 < ws) (hks : 0 < ks) (hds : 0 < ds)
    (hqs : 0 < qs) (hhs : 0 < hs) (hals : 0 < als) (hns : 0 < ns) :
    (-als) * (qs * ws ^ 2 / (ks * ds)) * ws * (2 * hs * ws ^ 2 / (ks * ds)) * (1 + ns) * (x / ws) ^ 5 / 120 = (-(1 + ns)) * als * qs * hs * x ^ 5 / (60 * ks ^ 2 * ds ^ 2) := by
  field_simp
  ring

/-- The negative slope of the scaled temperature at the edge, −f′(1), which is the share of the absorbed power that reaches the edges, equals tanh(B)/B. -/
theorem edge_share_of_power_eq_tanh_div (B : ℝ) (hB : 0 < B) :
    -deriv (fun x ↦ (1 - cosh (B * x) / cosh B) / B ^ 2) 1 = tanh B / B := by
  have hder : HasDerivAt (fun x ↦ (1 - cosh (B * x) / cosh B) / B ^ 2) _ 1 :=
    ((((hasDerivAt_id' _).const_mul B).cosh.div_const (cosh B)).const_sub 1).div_const (B ^ 2)
  rw [hder.deriv]
  rw [Real.tanh_eq_sinh_div_cosh]
  field_simp

/-- For x > 0, the scaled displacement U satisfies the thermoelastic relation for the strain across the width, U′(x) + ns·f̄ = (1+ns)·f(x). -/
theorem displacement_satisfies_strain_relation (x B ns : ℝ) (hx : 0 < x) (hB : 0 < B) (hns : 0 < ns) :
    deriv (fun x ↦ (1 + ns) * (x - sinh (B * x) / (B * cosh B)) / B ^ 2 - ns * x * (1 - tanh B / B) / B ^ 2) x + ns * (1 - tanh B / B) / B ^ 2 = (1 + ns) * (1 - cosh (B * x) / cosh B) / B ^ 2 := by
  have hder : HasDerivAt (fun x ↦ (1 + ns) * (x - sinh (B * x) / (B * cosh B)) / B ^ 2 - ns * x * (1 - tanh B / B) / B ^ 2) _ x :=
    ((((hasDerivAt_id' _).fun_sub (((hasDerivAt_id' _).const_mul B).sinh.div_const (B * cosh B))).const_mul (1 + ns)).div_const (B ^ 2)).fun_sub ((((hasDerivAt_id' _).const_mul ns).mul_const (1 - tanh B / B)).div_const (B ^ 2))
  rw [hder.deriv]
  field_simp
  ring

/-- The scaled displacement at the edge, U(1), equals the scaled mean temperature f̄ = (1 − tanh(B)/B)/B², independently of Poisson's ratio. -/
theorem edge_displacement_eq_mean_temperature (B ns : ℝ) (hB : 0 < B) (hns : 0 < ns) :
    (1 + ns) * (1 - sinh (B * 1) / (B * cosh B)) / B ^ 2 - ns * 1 * (1 - tanh B / B) / B ^ 2 = (1 - tanh B / B) / B ^ 2 := by
  simp only [Real.sinh_eq, Real.cosh_eq, Real.tanh_eq_sinh_div_cosh]
  field_simp
  ring

end ThermalDistortionOfAnEdgeCooled
